import Mathlib

/-!
# Outlet concentration of a contaminant leaching from a pipe wall

Clean water flows at velocity uv through a pipe of length Ls and inner diameter ds, with volume flow π·ds²·uv/4. The wall initially holds a contaminant at uniform extractable concentration cs, which diffuses with constant coefficient Ds and does not react. The wall is treated as thick and flat, with zero concentration at its wetted surface, and the flow as plug flow without axial mixing. The flux into the water per unit area, a time t after wetting, is taken as given: cs·√(Ds/(π·t)).

For an initially dry pipe, tt is the time since filling began and z the distance from the inlet, so for tt > z/uv the wall at z has been wet for tt − z/uv. The concentration c in the water obeys the mass balance ∂c/∂tt + uv·∂c/∂z = (4/ds)·J, where J is the flux and 4/ds the wall area per water volume.
-/

open Real

namespace OutletConcentrationOfAContaminantLeaching

/-- The release rate of the whole wall, its area π·ds·Ls times the flux cs·√(Ds/(π·t)), divided by the volume flow equals the rinse-up concentration 4·Ls·cs/(ds·uv)·√(Ds/(π·t)). -/
theorem release_rate_div_volume_flow_eq_rinse_up_law (t Ds cs ds uv Ls : ℝ) (ht : 0 < t) (hDs : 0 < Ds) (hcs : 0 < cs) (hds : 0 < ds)
    (huv : 0 < uv) (hLs : 0 < Ls) :
    π * ds * Ls * cs * √(Ds / (π * t)) / (π * ds ^ 2 * uv / 4) = 4 * Ls * cs / (ds * uv) * √(Ds / (π * t)) := by
  field_simp

/-- Away from the filling front tt = z/uv, the concentration c = 4·z·cs/(ds·uv)·√(Ds/(π·(tt − z/uv))) satisfies the mass balance ∂c/∂tt + uv·∂c/∂z = (4/ds)·J with the dry-start flux J = cs·√(Ds/(π·(tt − z/uv))). -/
theorem dry_start_concentration_satisfies_mass_balance (z Ds cs ds uv tt : ℝ) (hz : 0 < z) (hDs : 0 < Ds) (hcs : 0 < cs) (hds : 0 < ds)
    (huv : 0 < uv) (htt : 0 < tt) (hne : π * (tt - z / uv) ≠ 0) :
    deriv (fun tt ↦ 4 * z * cs / (ds * uv) * √(Ds / (π * (tt - z / uv)))) tt + uv * deriv (fun z ↦ 4 * z * cs / (ds * uv) * √(Ds / (π * (tt - z / uv)))) z = 4 / ds * cs * √(Ds / (π * (tt - z / uv))) := by
  have hder1 : HasDerivAt (fun tt ↦ 4 * z * cs / (ds * uv) * √(Ds / (π * (tt - z / uv)))) _ tt :=
    (((hasDerivAt_const _ Ds).fun_div (((hasDerivAt_id' _).sub_const (z / uv)).const_mul π) hne).sqrt (by positivity)).const_mul (4 * z * cs / (ds * uv))
  have hder2 : HasDerivAt (fun z ↦ 4 * z * cs / (ds * uv) * √(Ds / (π * (tt - z / uv)))) _ z :=
    ((((hasDerivAt_id' _).const_mul 4).mul_const cs).div_const (ds * uv)).fun_mul (((hasDerivAt_const _ Ds).fun_div ((((hasDerivAt_id' _).div_const uv).const_sub tt).const_mul π) hne).sqrt (by positivity))
  rw [hder1.deriv, hder2.deriv]
  grind

end OutletConcentrationOfAContaminantLeaching
